import Mathlib

/-!
# Steady growth rate in focused-electron-beam deposition

Under an electron beam, molecules adsorbed from a gas dissociate and leave a solid deposit on a flat, uniformly irradiated surface. They occupy at most one layer, don't diffuse, and desorb and dissociate at constant rates. Each dissociation renews the site.

J is the gas flux onto the surface, s the sticking probability at a vacant site, n0 the number of sites per area, tau the mean residence time without beam, f the electron flux, q the dissociation cross-section and V the solid volume per dissociated molecule.

The number of adsorbed molecules per area is ni at time 0, nt at time x and ns = s·J/k in the steady state, with the relaxation rate k = s·J/n0 + 1/tau + q·f. Gs = V·q·f·ns is the steady growth rate of the height, and fh = (s·J/n0 + 1/tau)/q the electron flux giving half the limiting rate V·s·J.
-/

open Real

namespace SteadyGrowthRateInFocusedElectron

/-- At the coverage ns, the gain by adsorption equals the combined losses by desorption and dissociation. -/
theorem adsorption_balances_losses_at_steady_coverage (s J n0 tau q f k ns : ℝ) (hs : 0 < s) (hJ : 0 < J) (hn0 : 0 < n0) (htau : 0 < tau)
    (hq : 0 < q) (hf : 0 < f) (ek : k = s * J / n0 + 1 / tau + q * f) (ens : ns = s * J / k) :
    s * J * (1 - ns / n0) - ns / tau - q * f * ns = 0 := by
  subst ens ek
  field_simp
  ring

/-- The coverage that relaxes exponentially from ni towards ns with the rate k satisfies the rate equation for adsorption, desorption and dissociation. -/
theorem exponential_relaxation_satisfies_coverage_balance (s J n0 tau q f x ni k ns nt : ℝ) (hs : 0 < s) (hJ : 0 < J) (hn0 : 0 < n0)
    (htau : 0 < tau) (hq : 0 < q) (hf : 0 < f) (hx : 0 < x) (hni : 0 < ni)
    (ek : k = s * J / n0 + 1 / tau + q * f) (ens : ns = s * J / k)
    (ent : nt = ns + (ni - ns) * exp ((-k) * x)) :
    deriv (fun x ↦ s * J / (s * J / n0 + 1 / tau + q * f) + (ni - s * J / (s * J / n0 + 1 / tau + q * f)) * exp ((-(s * J / n0 + 1 / tau + q * f)) * x)) x = s * J * (1 - nt / n0) - nt / tau - q * f * nt := by
  subst ent ens ek
  have hder : HasDerivAt (fun x ↦ s * J / (s * J / n0 + 1 / tau + q * f) + (ni - s * J / (s * J / n0 + 1 / tau + q * f)) * exp ((-(s * J / n0 + 1 / tau + q * f)) * x)) _ x :=
    (((hasDerivAt_id' _).const_mul (-(s * J / n0 + 1 / tau + q * f))).exp.const_mul (ni - s * J / (s * J / n0 + 1 / tau + q * f))).const_add (s * J / (s * J / n0 + 1 / tau + q * f))
  rw [hder.deriv]
  field_simp
  ring

/-- The steady growth rate is V·s·J times the fraction f/(f + fh). -/
theorem growth_rate_eq_saturation_form (s J n0 tau q f V k ns Gs fh : ℝ) (hs : 0 < s) (hJ : 0 < J) (hn0 : 0 < n0)
    (htau : 0 < tau) (hq : 0 < q) (hf : 0 < f) (hV : 0 < V)
    (ek : k = s * J / n0 + 1 / tau + q * f) (ens : ns = s * J / k)
    (eGs : Gs = V * q * f * ns) (efh : fh = (s * J / n0 + 1 / tau) / q) :
    Gs = V * s * J * f / (f + fh) := by
  subst efh eGs ens ek
  field_simp
  ring

/-- The derivative of the steady growth rate with respect to the electron flux f is V·s·J·fh/(f + fh)². -/
theorem deriv_growth_rate_wrt_electron_flux (s J n0 tau q f V fh : ℝ) (hs : 0 < s) (hJ : 0 < J) (hn0 : 0 < n0) (htau : 0 < tau)
    (hq : 0 < q) (hf : 0 < f) (hV : 0 < V) (efh : fh = (s * J / n0 + 1 / tau) / q) :
    deriv (fun f ↦ V * q * f * (s * J / (s * J / n0 + 1 / tau + q * f))) f = V * s * J * fh / (f + fh) ^ 2 := by
  subst efh
  have hder : HasDerivAt (fun f ↦ V * q * f * (s * J / (s * J / n0 + 1 / tau + q * f))) _ f :=
    ((hasDerivAt_id' _).const_mul (V * q)).fun_mul ((hasDerivAt_const _ (s * J)).fun_div (((hasDerivAt_id' _).const_mul q).const_add (s * J / n0 + 1 / tau)) (by positivity))
  rw [hder.deriv]
  field_simp
  ring

/-- The steady growth rate is the product of V·s·J, the vacant fraction of the sites and the ratio of the dissociation rate to the total rate of dissociation and desorption. -/
theorem growth_rate_eq_supply_times_vacancy_times_conversion (s J n0 tau q f V k ns Gs : ℝ) (hs : 0 < s) (hJ : 0 < J) (hn0 : 0 < n0) (htau : 0 < tau)
    (hq : 0 < q) (hf : 0 < f) (hV : 0 < V) (ek : k = s * J / n0 + 1 / tau + q * f)
    (ens : ns = s * J / k) (eGs : Gs = V * q * f * ns) :
    V * s * J * (1 - ns / n0) * q * f / (1 / tau + q * f) = Gs := by
  subst eGs ens ek
  field_simp
  ring

/-- The reciprocal of the steady growth rate is the sum of three terms, which express the finite gas supply, the finite number of sites and the loss by desorption. -/
theorem reciprocal_growth_rate_eq_sum_of_limitations (s J n0 tau q f V k ns Gs : ℝ) (hs : 0 < s) (hJ : 0 < J) (hn0 : 0 < n0) (htau : 0 < tau)
    (hq : 0 < q) (hf : 0 < f) (hV : 0 < V) (ek : k = s * J / n0 + 1 / tau + q * f)
    (ens : ns = s * J / k) (eGs : Gs = V * q * f * ns) :
    1 / Gs = 1 / (V * s * J) + 1 / (V * n0 * q * f) + 1 / (V * s * J * q * f * tau) := by
  subst eGs ens ek
  field_simp
  ring

/-- Doubling the electron flux, with all other parameters fixed, multiplies the steady growth rate by 2·k/(k + q·f), where k is the relaxation rate before doubling. -/
theorem growth_rate_ratio_for_doubled_electron_flux (s J n0 tau q f V k ns Gs : ℝ) (hs : 0 < s) (hJ : 0 < J) (hn0 : 0 < n0) (htau : 0 < tau)
    (hq : 0 < q) (hf : 0 < f) (hV : 0 < V) (ek : k = s * J / n0 + 1 / tau + q * f)
    (ens : ns = s * J / k) (eGs : Gs = V * q * f * ns) :
    V * q * (2 * f) * (s * J / (s * J / n0 + 1 / tau + q * (2 * f))) / Gs = 2 * k / (k + q * f) := by
  subst eGs ens ek
  field_simp
  ring

/-- Doubling the gas flux, with all other parameters fixed, multiplies the steady growth rate by 2·k/(k + s·J/n0), where k and J are the values before doubling. -/
theorem growth_rate_ratio_for_doubled_gas_flux (s J n0 tau q f V k ns Gs : ℝ) (hs : 0 < s) (hJ : 0 < J) (hn0 : 0 < n0) (htau : 0 < tau)
    (hq : 0 < q) (hf : 0 < f) (hV : 0 < V) (ek : k = s * J / n0 + 1 / tau + q * f)
    (ens : ns = s * J / k) (eGs : Gs = V * q * f * ns) :
    V * q * f * (s * (2 * J) / (s * (2 * J) / n0 + 1 / tau + q * f)) / Gs = 2 * k / (k + s * J / n0) := by
  subst eGs ens ek
  field_simp
  ring

end SteadyGrowthRateInFocusedElectron
